import Mathlib

/-!
# Recess length and effective selectivity in diffusion-limited germanium etching

A germanium layer between silicon walls is etched sideways by hydrogen peroxide, leaving a straight slit of length Rx. Peroxide has the fixed number density cx at the mouth and diffuses to the germanium front through liquid at rest, with coefficient Dx and a quasi-steady, linear profile. The front consumes it at a flux of kx times the local density, and its velocity is proportional to that density. The walls draw no peroxide from the slit.

With the length Λ = 2·Dx/kx, th is the etch time multiplied by the germanium etch rate at density cx and divided by Λ, and rt is the recess length at that time divided by Λ. The intrinsic selectivity is the ratio of the germanium to the silicon etch rate at density cx. The effective selectivity is the recess length divided by the silicon thickness lost from one face at the mouth. Effective over intrinsic selectivity is rt/th.
-/

open Real

namespace RecessLengthAndEffectiveSelectivityIn

/-- With the peroxide density cx / (1 + kx·Rx/Dx) at the germanium front, the diffusive flux through the slit equals the flux consumed by the front. -/
theorem diffusive_supply_eq_consumption_at_front (kx Dx cx Rx : ℝ) (hkx : 0 < kx) (hDx : 0 < Dx) (hcx : 0 < cx) (hRx : 0 < Rx) :
    Dx * (cx - cx / (1 + kx * Rx / Dx)) / Rx = kx * cx / (1 + kx * Rx / Dx) := by
  field_simp
  ring

/-- The scaled recess length rt = (√(1 + 4·th) − 1)/2 satisfies the recess law rt + rt² = th at every positive scaled time th. -/
theorem recess_length_satisfies_time_law (th rt : ℝ) (hth : 0 < th) (ert : rt = (√(1 + 4 * th) - 1) / 2) :
    rt + rt ^ 2 = th := by
  subst ert
  grind

/-- For the recess length reached at scaled time th, the ratio of effective to intrinsic selectivity is 2/(1 + √(1 + 4·th)). -/
theorem selectivity_ratio_at_etch_time (th rt : ℝ) (hth : 0 < th) (ert : rt = (√(1 + 4 * th) - 1) / 2) :
    rt / th = 2 / (1 + √(1 + 4 * th)) := by
  subst ert
  grind

end RecessLengthAndEffectiveSelectivityIn
